import Mathlib

/-!
# Shell number of electrons on a sphere from three level energies

Non-interacting electrons of mass ms move on a sphere of radius r at constant potential energy V. Their levels are E(l) = V + b·l(l+1), where l is the angular momentum quantum number, b = hb²/(2·ms·r²), and hb is the reduced Planck constant. Shells up to l = Nt are full, and n = Nt + 1.

The measured or calculated energies of the highest filled shell and the next two shells are y0, y1 and y2. Their second difference is Ds = y2 − 2·y1 + y0, assumed nonzero. For exact levels, y1 − y0 = 2·b·n and Ds = 2·b, so nus = (y1 − y0)/Ds estimates n and Ds/2 estimates b. Partial derivatives with respect to y0, y1 and y2 give the first-order propagation of errors in these energies. All variables are real, and all except Ds and nus are assumed positive.
-/

open Real

namespace ShellNumberOfElectronsOnA

/-- The energy difference between the shells l = Nt + 1 and l = Nt equals hb²·(Nt + 1)/(ms·r²). -/
theorem gap_above_highest_filled_shell (hb ms r Nt : ℝ) (hhb : 0 < hb) (hms : 0 < ms) (hr : 0 < r) (hNt : 0 < Nt) :
    hb ^ 2 * ((Nt + 1) * (Nt + 2) - Nt * (Nt + 1)) / (2 * ms * r ^ 2) = hb ^ 2 * (Nt + 1) / (ms * r ^ 2) := by
  ring

/-- The second difference of the energies b·l(l+1) at l = n − 1, n and n + 1 equals 2·b, whatever the value of n. -/
theorem second_difference_of_levels_eq_two_b (b n : ℝ) (hb : 0 < b) (hn : 0 < n) :
    b * ((n + 1) * (n + 2) - 2 * n * (n + 1) + n * (n - 1)) = 2 * b := by
  ring

/-- The partial derivative of the estimate nus with respect to the energy y0 of the highest filled shell is −(nus + 1)/Ds. -/
theorem shell_estimate_deriv_highest_filled_level (y0 y1 y2 Ds nus : ℝ) (hy0 : 0 < y0) (hy1 : 0 < y1) (hy2 : 0 < y2) (hne : Ds ≠ 0)
    (hne1 : y2 - 2 * y1 + y0 ≠ 0) (eDs : Ds = y2 - 2 * y1 + y0) (enus : nus = (y1 - y0) / Ds) :
    deriv (fun y0 ↦ (y1 - y0) / (y2 - 2 * y1 + y0)) y0 = (-(nus + 1)) / Ds := by
  subst enus eDs
  have hder : HasDerivAt (fun y0 ↦ (y1 - y0) / (y2 - 2 * y1 + y0)) _ y0 :=
    ((hasDerivAt_id' _).const_sub y1).fun_div ((hasDerivAt_id' _).const_add (y2 - 2 * y1)) hne1
  rw [hder.deriv]
  field_simp
  ring

/-- The partial derivative of the estimate nus with respect to the energy y1 of the first empty shell is (2·nus + 1)/Ds. -/
theorem shell_estimate_deriv_first_empty_level (y0 y1 y2 Ds nus : ℝ) (hy0 : 0 < y0) (hy1 : 0 < y1) (hy2 : 0 < y2) (hne : Ds ≠ 0)
    (hne1 : y2 - 2 * y1 + y0 ≠ 0) (eDs : Ds = y2 - 2 * y1 + y0) (enus : nus = (y1 - y0) / Ds) :
    deriv (fun y1 ↦ (y1 - y0) / (y2 - 2 * y1 + y0)) y1 = (2 * nus + 1) / Ds := by
  subst enus eDs
  have hder : HasDerivAt (fun y1 ↦ (y1 - y0) / (y2 - 2 * y1 + y0)) _ y1 :=
    ((hasDerivAt_id' _).sub_const y0).fun_div ((((hasDerivAt_id' _).const_mul 2).const_sub y2).add_const y0) hne1
  rw [hder.deriv]
  field_simp
  ring

/-- The partial derivative of the estimate nus with respect to the energy y2 of the second empty shell is −nus/Ds. -/
theorem shell_estimate_deriv_second_empty_level (y0 y1 y2 Ds nus : ℝ) (hy0 : 0 < y0) (hy1 : 0 < y1) (hy2 : 0 < y2) (hne : Ds ≠ 0)
    (hne1 : y2 - 2 * y1 + y0 ≠ 0) (eDs : Ds = y2 - 2 * y1 + y0) (enus : nus = (y1 - y0) / Ds) :
    deriv (fun y2 ↦ (y1 - y0) / (y2 - 2 * y1 + y0)) y2 = (-nus) / Ds := by
  subst enus eDs
  have hder : HasDerivAt (fun y2 ↦ (y1 - y0) / (y2 - 2 * y1 + y0)) _ y2 :=
    (hasDerivAt_const _ (y1 - y0)).fun_div (((hasDerivAt_id' _).sub_const (2 * y1)).add_const y0) hne1
  rw [hder.deriv]
  field_simp
  ring

/-- The squares of the partial derivatives of the estimate nus with respect to the three energies add up to 2·(3·nus² + 3·nus + 1)/Ds². -/
theorem shell_estimate_sum_of_squared_derivs (y0 y1 y2 Ds nus : ℝ) (hy0 : 0 < y0) (hy1 : 0 < y1) (hy2 : 0 < y2) (hne : Ds ≠ 0)
    (hne1 : y2 - 2 * y1 + y0 ≠ 0) (hne2 : Ds ^ 2 ≠ 0) (eDs : Ds = y2 - 2 * y1 + y0)
    (enus : nus = (y1 - y0) / Ds) :
    (deriv (fun y0 ↦ (y1 - y0) / (y2 - 2 * y1 + y0)) y0) ^ 2 + (deriv (fun y1 ↦ (y1 - y0) / (y2 - 2 * y1 + y0)) y1) ^ 2 + (deriv (fun y2 ↦ (y1 - y0) / (y2 - 2 * y1 + y0)) y2) ^ 2 = 2 * (3 * nus ^ 2 + 3 * nus + 1) / Ds ^ 2 := by
  subst enus eDs
  have hder1 : HasDerivAt (fun y0 ↦ (y1 - y0) / (y2 - 2 * y1 + y0)) _ y0 :=
    ((hasDerivAt_id' _).const_sub y1).fun_div ((hasDerivAt_id' _).const_add (y2 - 2 * y1)) hne1
  have hder2 : HasDerivAt (fun y1 ↦ (y1 - y0) / (y2 - 2 * y1 + y0)) _ y1 :=
    ((hasDerivAt_id' _).sub_const y0).fun_div ((((hasDerivAt_id' _).const_mul 2).const_sub y2).add_const y0) hne1
  have hder3 : HasDerivAt (fun y2 ↦ (y1 - y0) / (y2 - 2 * y1 + y0)) _ y2 :=
    (hasDerivAt_const _ (y1 - y0)).fun_div (((hasDerivAt_id' _).sub_const (2 * y1)).add_const y0) hne1
  rw [hder1.deriv, hder2.deriv, hder3.deriv]
  field_simp
  ring

/-- For the estimate (y2 − 2·y1 + y0)/2 of b, the squares of the partial derivatives with respect to the three energies add up to 3/2. -/
theorem half_second_difference_sum_of_squared_derivs (y0 y1 y2 : ℝ) (hy0 : 0 < y0) (hy1 : 0 < y1) (hy2 : 0 < y2) :
    (deriv (fun y0 ↦ (y2 - 2 * y1 + y0) / 2) y0) ^ 2 + (deriv (fun y1 ↦ (y2 - 2 * y1 + y0) / 2) y1) ^ 2 + (deriv (fun y2 ↦ (y2 - 2 * y1 + y0) / 2) y2) ^ 2 = 3 / 2 := by
  have hder1 : HasDerivAt (fun y0 ↦ (y2 - 2 * y1 + y0) / 2) _ y0 :=
    ((hasDerivAt_id' _).const_add (y2 - 2 * y1)).div_const 2
  have hder2 : HasDerivAt (fun y1 ↦ (y2 - 2 * y1 + y0) / 2) _ y1 :=
    ((((hasDerivAt_id' _).const_mul 2).const_sub y2).add_const y0).div_const 2
  have hder3 : HasDerivAt (fun y2 ↦ (y2 - 2 * y1 + y0) / 2) _ y2 :=
    (((hasDerivAt_id' _).sub_const (2 * y1)).add_const y0).div_const 2
  rw [hder1.deriv, hder2.deriv, hder3.deriv]
  ring

end ShellNumberOfElectronsOnA
